import Mathlib

/-!
# Resistivity change by solute segregation to grain boundaries

A metal line carries current perpendicular to planar grain boundaries of spacing D. Dissolved solute, initially at the uniform atomic fraction c0, moves to the boundaries without loss. A fraction f of it moves, so that each boundary receives the excess G = f·n·c0·D in atoms per area, where n is the number of atoms per volume. Solute in the grains adds the resistivity a per unit atomic fraction. The resistance–area product γ of a boundary depends on G alone. For the theorems with g1 and b it is γ(0) + g1·G + b·G²/2, so g1 is dγ/dG at G = 0 and b is the constant second derivative d²γ/dG². The resistivity then changes by [(g1 − a/n)·G + b·G²/2]/D.
-/

open Real

namespace ResistivityChangeBySoluteSegregationTo

/-- If each solute atom per area lowers the boundary resistance–area product by (1 − f)·a/(f·n), the resulting reduction in resistivity equals the resistivity (1 − f)·a·c0 due to the solute left in the grains. -/
theorem boundary_reduction_equals_remaining_solute_resistivity (a n c0 f : ℝ) (ha : 0 < a) (hn : 0 < n) (hc0 : 0 < c0) (hf : 0 < f) :
    f * n * c0 * ((1 - f) * a / (f * n)) = (1 - f) * a * c0 := by
  field_simp

/-- At the boundary excess G = (a/n − g1)/b, the resistivity change is −(a/n − g1)²/(2·b·D). -/
theorem resistivity_change_at_stationary_excess (D a n g1 b : ℝ) (hD : 0 < D) (ha : 0 < a) (hn : 0 < n) (hg1 : 0 < g1) (hb : 0 < b) :
    ((g1 - a / n) * ((a / n - g1) / b) + b * ((a / n - g1) / b) ^ 2 / 2) / D = (-(a / n - g1) ^ 2) / (2 * b * D) := by
  field_simp
  ring

/-- At the spacing D = 2·(a/n − g1)/(b·f·n·c0), the part of the resistivity change that is quadratic in G equals f·c0·(a − n·g1), the negative of the linear part. -/
theorem quadratic_boundary_term_at_crossover_spacing (a n c0 g1 b f : ℝ) (ha : 0 < a) (hn : 0 < n) (hc0 : 0 < c0) (hg1 : 0 < g1) (hb : 0 < b)
    (hf : 0 < f) :
    b * (f * n * c0) ^ 2 * (2 * (a / n - g1) / (b * f * n * c0)) / 2 = f * c0 * (a - n * g1) := by
  field_simp

end ResistivityChangeBySoluteSegregationTo
